import Mathlib

/-!
# Spectral moments and one-pole self-energy of an isolated Hubbard site

An orbital of bare energy h has Green's function G(z) = ∫A(ω)/(z − ω) dω = 1/(z − h − Σ(z)), with spectral function A, self-energy Σ and ħ = 1. For an isolated Hubbard site with repulsion U > 0 and opposite-spin occupation nn (physically 0 < nn < 1), A is taken to have weight 1 − nn at h and weight nn at h + U. Measured from the centroid h + U·nn, these lines lie at −U·nn and U·(1 − nn); μ₂, μ₃ and μ₄ denote the central moments of A. In the kernel identity, u and w are z and ω measured from a common origin. In the self-energy identity, u = z − h, so G = (1 − nn)/u + nn/(u − U). Both u and w are taken real and positive.
-/

open Real

namespace SpectralMomentsAndOnePoleSelf

/-- For positive u ≠ w, the kernel 1/(u − w) equals the first two terms of its large-frequency expansion, 1/u + w/u², plus the exact remainder w²/(u²(u − w)). -/
theorem kernel_first_order_expansion_with_remainder (w u : ℝ) (hw : 0 < w) (hu : 0 < u) (hne : u - w ≠ 0) (hne1 : u ^ 2 * (u - w) ≠ 0) :
    1 / (u - w) = 1 / u + w / u ^ 2 + w ^ 2 / (u ^ 2 * (u - w)) := by
  field_simp
  ring

/-- The variance of the two-line spectrum of the Hubbard site is μ₂ = U²·nn·(1 − nn). -/
theorem hubbard_site_spectral_variance (U nn : ℝ) (hU : 0 < U) (hnn : 0 < nn) :
    (1 - nn) * (U * nn) ^ 2 + nn * (U * (1 - nn)) ^ 2 = U ^ 2 * nn * (1 - nn) := by
  ring

/-- The third central moment of the two-line spectrum is its variance times U·(1 − 2·nn). -/
theorem hubbard_site_third_central_moment (U nn : ℝ) (hU : 0 < U) (hnn : 0 < nn) :
    (1 - nn) * ((-U) * nn) ^ 3 + nn * (U * (1 - nn)) ^ 3 = U ^ 2 * nn * (1 - nn) * U * (1 - 2 * nn) := by
  ring

/-- The fourth central moment of the two-line spectrum satisfies μ₄ − μ₂² = μ₂·(U·(1 − 2·nn))², where μ₂ = U²·nn·(1 − nn). -/
theorem hubbard_site_fourth_moment_minus_variance_squared (U nn : ℝ) (hU : 0 < U) (hnn : 0 < nn) :
    (1 - nn) * (U * nn) ^ 4 + nn * (U * (1 - nn)) ^ 4 - (U ^ 2 * nn * (1 - nn)) ^ 2 = U ^ 2 * nn * (1 - nn) * (U * (1 - 2 * nn)) ^ 2 := by
  ring

/-- For positive u at which no denominator vanishes, the self-energy u − 1/G of the Hubbard site equals the constant U·nn plus a single pole term at u = U·(1 − nn) with residue U²·nn·(1 − nn). -/
theorem hubbard_site_self_energy_one_pole_form (U u nn : ℝ) (hU : 0 < U) (hu : 0 < u) (hnn : 0 < nn)
    (hne : (1 - nn) / u + nn / (u - U) ≠ 0) (hne1 : u - U ≠ 0) (hne2 : u - U * (1 - nn) ≠ 0) :
    u - 1 / ((1 - nn) / u + nn / (u - U)) = U * nn + U ^ 2 * nn * (1 - nn) / (u - U * (1 - nn)) := by
  grind

end SpectralMomentsAndOnePoleSelf
